import Mathlib

/-!
# Temperature dependence of ionisation equilibria in dilute solution

Water ionises into H⁺ and OH⁻ in an ideally dilute solution at constant pressure. T is the absolute temperature and Rg the gas constant.

For the van 't Hoff slope, a general reaction has positive standard enthalpy H0 and entropy S0 at the reference temperature Tr, and a constant positive heat capacity change Cp. The logarithm of its equilibrium constant is −ΔG/(Rg·T), with ΔG the standard reaction Gibbs energy.

For the partial molar enthalpy, H0 and S0 are instead the constant standard molar enthalpy and entropy of one ion, and m is its molality.

With a fully dissociated monoprotic acid of molality a, mH and mOH are the molalities of H⁺ and OH⁻, and K = mH·mOH is the ionic product. Molalities are relative to the standard molality.

dH is the constant molar ionisation enthalpy of water, and al the constant thermal expansion coefficient of the liquid.
-/

open Real

namespace TemperatureDependenceOfIonisationEquilibriaIn

/-- The temperature derivative of the logarithm of the equilibrium constant is the reaction enthalpy at T divided by Rg·T². The reaction enthalpy varies linearly with temperature. -/
theorem van_t_hoff_slope_with_constant_heat_capacity_change (T Tr H0 S0 Cp Rg : ℝ) (hT : 0 < T) (hTr : 0 < Tr) (hH0 : 0 < H0) (hS0 : 0 < S0)
    (hCp : 0 < Cp) (hRg : 0 < Rg) :
    deriv (fun T ↦ (-(H0 + Cp * (T - Tr) - T * (S0 + Cp * log (T / Tr)))) / (Rg * T)) T = (H0 + Cp * (T - Tr)) / (Rg * T ^ 2) := by
  have hder : HasDerivAt (fun T ↦ (-(H0 + Cp * (T - Tr) - T * (S0 + Cp * log (T / Tr)))) / (Rg * T)) _ T :=
    (((((hasDerivAt_id' _).sub_const Tr).const_mul Cp).const_add H0).fun_sub ((hasDerivAt_id' _).fun_mul (((((hasDerivAt_id' _).div_const Tr).log (by positivity)).const_mul Cp).const_add S0))).fun_neg.fun_div ((hasDerivAt_id' _).const_mul Rg) (by positivity)
  rw [hder.deriv]
  field_simp
  ring

/-- At fixed molality, −T² times the temperature derivative of the ion's chemical potential divided by T equals its standard molar enthalpy. -/
theorem partial_molar_enthalpy_eq_standard_enthalpy (T H0 S0 Rg m : ℝ) (hT : 0 < T) (hH0 : 0 < H0) (hS0 : 0 < S0) (hRg : 0 < Rg) (hm : 0 < m) :
    (-T ^ 2) * deriv (fun T ↦ (H0 - T * S0 + Rg * T * log m) / T) T = H0 := by
  have hder : HasDerivAt (fun T ↦ (H0 - T * S0 + Rg * T * log m) / T) _ T :=
    ((((hasDerivAt_id' _).mul_const S0).const_sub H0).fun_add (((hasDerivAt_id' _).const_mul Rg).mul_const (log m))).fun_div (hasDerivAt_id' _) (by positivity)
  rw [hder.deriv]
  field_simp
  ring

/-- At fixed acid molality, the derivative of ln mH with respect to ln K equals the share of OH⁻ in the total molality of H⁺ and OH⁻. -/
theorem proton_molality_sensitivity_to_ionic_product_in_acid (K a mH mOH : ℝ) (hK : 0 < K) (ha : 0 < a) (hne : mH + mOH ≠ 0)
    (emH : mH = (a + √(a ^ 2 + 4 * K)) / 2) (emOH : mOH = ((-a) + √(a ^ 2 + 4 * K)) / 2) :
    K * deriv (fun K ↦ log ((a + √(a ^ 2 + 4 * K)) / 2)) K = mOH / (mH + mOH) := by
  subst emOH emH
  have hder : HasDerivAt (fun K ↦ log ((a + √(a ^ 2 + 4 * K)) / 2)) _ K :=
    ((((((hasDerivAt_id' _).const_mul 4).const_add (a ^ 2)).sqrt (by positivity)).const_add a).div_const 2).log (by positivity)
  rw [hder.deriv]
  grind

/-- For an ionic product on the concentration scale proportional to exp(−dH/(Rg·T))·exp(−2·al·T), the temperature derivative of its logarithm is dH/(Rg·T²) minus twice the expansion coefficient. -/
theorem concentration_ionic_product_temperature_slope (T Rg al dH : ℝ) (hT : 0 < T) (hRg : 0 < Rg) (hal : 0 < al) (hdH : 0 < dH) :
    deriv (fun T ↦ log (exp ((-dH) / (Rg * T)) * exp ((-2) * al * T))) T = dH / (Rg * T ^ 2) - 2 * al := by
  have hder : HasDerivAt (fun T ↦ log (exp ((-dH) / (Rg * T)) * exp ((-2) * al * T))) _ T :=
    (((hasDerivAt_const _ (-dH)).fun_div ((hasDerivAt_id' _).const_mul Rg) (by positivity)).exp.fun_mul ((hasDerivAt_id' _).const_mul ((-2) * al)).exp).log (by positivity)
  rw [hder.deriv]
  field_simp
  ring

end TemperatureDependenceOfIonisationEquilibriaIn
